# Energy and constant local energy of the Gutzwiller state on the Hubbard dimer

Take two sites and two electrons of opposite spin. There are four configurations: $0$ and $1$ have both electrons on one site, $2$ and $3$ have one electron on each. Double occupancy costs an energy $U$, and a hop with matrix element $-t$ connects each of $0,1$ to each of $2,3$. The trial state $\psi_g=(g,g,1,1)$ scales the doubly occupied amplitudes by $g$.

Set $t=1$, $U=3$, and call the Hamiltonian matrix $H$. At $g=1$, $H\psi_g=(1,1,-2,-2)$, so the ratios $(H\psi_g)_i/(\psi_g)_i$ are $1,1,-2,-2$. Each configuration has probability $1/4$, the mean is $-1/2$ and the variance $9/4$. At $g=1/2$, $H\psi_g=(-\tfrac12,-\tfrac12,-1,-1)$ and all four ratios equal $-1$. The probabilities are $(0.1,0.1,0.4,0.4)$, the variance vanishes, and $H\psi_g=-\psi_g$. For $g>0$, lowering $g$ lowers the first pair of ratios and raises the second, and they meet at one positive value of $g$. They also meet at $g=-2$, where all four ratios equal $4$; the main theorem excludes this case by assuming $g>0$.

## Definitions

Configurations form a finite type `n`; states and matrices are real.

```lean
import Mathlib

open Matrix

namespace GutzwillerDimer

noncomputable section

variable {n : Type*} [Fintype n]
```

For a matrix $H$ and an unnormalised state $\psi$, the variational energy is the Rayleigh quotient $E[\psi]=\psi\cdot H\psi/\psi\cdot\psi$.

```lean
/-- Variational energy `⟨ψ|H|ψ⟩ / ⟨ψ|ψ⟩` of a real trial state. -/
def energy (H : Matrix n n ℝ) (ψ : n → ℝ) : ℝ := ψ ⬝ᵥ H *ᵥ ψ / ψ ⬝ᵥ ψ
```

The local energy at configuration $i$ is $E_L(i)=(H\psi)_i/\psi_i$. Lean returns $0$ on division by zero, so the theorems about $E_L$ assume nonzero amplitudes.

```lean
/-- Local energy `(Hψ)ᵢ / ψᵢ` at configuration `i`. -/
def localEnergy (H : Matrix n n ℝ) (ψ : n → ℝ) (i : n) : ℝ := (H *ᵥ ψ) i / ψ i
```

Configurations are sampled with probability $p_i=\psi_i^2/\psi\cdot\psi$, the squared amplitude of the normalised state.

```lean
/-- Sampling probability `ψᵢ² / ⟨ψ|ψ⟩` of configuration `i`. -/
def weight (ψ : n → ℝ) (i : n) : ℝ := ψ i ^ 2 / ψ ⬝ᵥ ψ
```

The variance is $\sigma^2=\sum_i p_i\,(E_L(i)-E[\psi])^2$. It is the exact sum over configurations; finite samples and Markov chains are not modelled.

```lean
/-- Mean square deviation of the local energy from the variational energy under sampling. -/
def variance (H : Matrix n n ℝ) (ψ : n → ℝ) : ℝ :=
  ∑ i, weight ψ i * (localEnergy H ψ i - energy H ψ) ^ 2
```

The Hamiltonian is
$$H=\begin{pmatrix}U&0&-t&-t\\0&U&-t&-t\\-t&-t&0&0\\-t&-t&0&0\end{pmatrix},$$
with rows and columns numbered $0$ to $3$ as in `Fin 4`. The matrix, including the common sign of the hopping elements, is taken as the definition of the model and is not derived from fermion operators.

```lean
/-- Dimer Hamiltonian: two doubly occupied configurations of energy `U`, two singly occupied
ones of energy `0`, and hopping `-t` between each doubly and each singly occupied one. -/
def hubbard (t U : ℝ) : Matrix (Fin 4) (Fin 4) ℝ :=
  !![U, 0, -t, -t; 0, U, -t, -t; -t, -t, 0, 0; -t, -t, 0, 0]
```

The trial state is $\psi_g$.

```lean
/-- Gutzwiller state: amplitude `g` on doubly and `1` on singly occupied configurations. -/
def gutz (g : ℝ) : Fin 4 → ℝ := ![g, g, 1, 1]
```

Write $s=\sqrt{U^2+16t^2}$. The two constants are $E_-=(U-s)/2$

```lean
/-- The energy `(U - √(U² + 16t²)) / 2`. -/
def eMinus (t U : ℝ) : ℝ := (U - √(U ^ 2 + 16 * t ^ 2)) / 2
```

and $g^*=(s-U)/(4t)$. For $t=1$, $U=3$ one has $s=5$, $E_-=-1$, $g^*=1/2$.

```lean
/-- The Gutzwiller parameter `(√(U² + 16t²) - U) / (4t)`. -/
def gStar (t U : ℝ) : ℝ := (√(U ^ 2 + 16 * t ^ 2) - U) / (4 * t)
```

## Constant local energy and eigenvectors

Let $E$ be a real number. If $\psi_i\neq0$, then $(H\psi)_i/\psi_i=E$ is equivalent to $(H\psi)_i=E\psi_i$. Holding for all $i$, this is $H\psi=E\psi$. The statement is for any finite configuration set and any real $H$, symmetric or not. In the proof `funext_iff` splits the vector equation into components and `div_eq_iff` clears each denominator.

```lean
/-- For a trial state without nodes, the local energy equals `E` everywhere exactly when
`Hψ = Eψ`. -/
theorem localEnergy_const_iff (H : Matrix n n ℝ) (ψ : n → ℝ) (hψ : ∀ i, ψ i ≠ 0) (E : ℝ) :
    (∀ i, localEnergy H ψ i = E) ↔ H *ᵥ ψ = E • ψ := by
  simp only [localEnergy, funext_iff, Pi.smul_apply, smul_eq_mul]
  exact forall_congr' fun i => div_eq_iff (hψ i)
```

## Energy

Rows $0$ and $1$ of $H\psi_g$ give $Ug-t-t$; rows $2$ and $3$ give $-tg-tg$. The tactic `fin_cases` treats the four rows in turn.

```lean
/-- The Hamiltonian maps the Gutzwiller state to `(Ug - 2t, Ug - 2t, -2tg, -2tg)`. -/
theorem hubbard_mulVec_gutz (t U g : ℝ) :
    hubbard t U *ᵥ gutz g = ![U * g - 2 * t, U * g - 2 * t, -2 * t * g, -2 * t * g] := by
  ext i
  fin_cases i <;> simp [hubbard, gutz, Matrix.mulVec, dotProduct, Fin.sum_univ_four] <;> ring
```

The squared norm is $g^2+g^2+1+1=2(1+g^2)$, so the normalised state is $(g,g,1,1)/\sqrt{2(1+g^2)}$.

```lean
/-- The squared norm of the Gutzwiller state is `2(1 + g²)`. -/
theorem gutz_normSq (g : ℝ) : gutz g ⬝ᵥ gutz g = 2 * (1 + g ^ 2) := by
  simp [gutz, dotProduct, Fin.sum_univ_four]
  ring
```

The numerator is $\psi_g\cdot H\psi_g=2g(Ug-2t)+2(-2tg)=2(Ug^2-4tg)$. Cancelling the factor $2$ gives, for all real $t,U,g$,
$$E(g)=E[\psi_g]=\frac{Ug^2-4tg}{1+g^2}.$$

```lean
/-- The variational energy of the Gutzwiller state is `(Ug² - 4tg) / (1 + g²)`. -/
theorem energy_gutz (t U g : ℝ) :
    energy (hubbard t U) (gutz g) = (U * g ^ 2 - 4 * t * g) / (1 + g ^ 2) := by
  have h : gutz g ⬝ᵥ hubbard t U *ᵥ gutz g = 2 * (U * g ^ 2 - 4 * t * g) := by
    rw [hubbard_mulVec_gutz]
    simp [gutz, dotProduct, Fin.sum_univ_four]
    ring
  unfold energy
  rw [h, gutz_normSq, mul_div_mul_left _ _ two_ne_zero]
```

## Local energy and variance

Dividing $H\psi_g$ by the amplitudes, for $g\neq0$, gives $a=U-2t/g$ on configurations $0,1$ and $b=-2tg$ on $2,3$.

```lean
/-- For `g ≠ 0` the local energy is `U - 2t/g` on doubly occupied and `-2tg` on singly
occupied configurations. -/
theorem localEnergy_gutz (t U : ℝ) {g : ℝ} (hg : g ≠ 0) :
    localEnergy (hubbard t U) (gutz g) =
      ![U - 2 * t / g, U - 2 * t / g, -2 * t * g, -2 * t * g] := by
  ext i
  simp only [localEnergy, hubbard_mulVec_gutz]
  fin_cases i <;> simp [gutz] <;> (field_simp; try ring)
```

The total probability of double occupancy is $p=g^2/(1+g^2)$, and $1-p=1/(1+g^2)$. The mean is
$$pa+(1-p)b=\frac{Ug^2-2tg-2tg}{1+g^2}=E(g).$$
Then $a-E(g)=(1-p)(a-b)$ and $b-E(g)=-p(a-b)$, so $\sigma^2=p(1-p)(a-b)^2$. With
$$F=2tg^2+Ug-2t$$
one has $a-b=U-2t/g+2tg=F/g$, hence $\sigma^2=F^2/(1+g^2)^2$. Lean does not group the terms this way: it writes out the four-term sums, clears denominators with `field_simp` and checks the polynomial identities with `ring`.

```lean
/-- For `g ≠ 0` the sampling mean of the local energy is the variational energy and its
variance is `(2tg² + Ug - 2t)² / (1 + g²)²`. -/
theorem mean_variance_gutz (t U : ℝ) {g : ℝ} (hg : g ≠ 0) :
    ∑ i, weight (gutz g) i * localEnergy (hubbard t U) (gutz g) i
        = energy (hubbard t U) (gutz g) ∧
      variance (hubbard t U) (gutz g)
        = (2 * t * g ^ 2 + U * g - 2 * t) ^ 2 / (1 + g ^ 2) ^ 2 := by
  have hne : 1 + g ^ 2 ≠ 0 := by positivity
  unfold variance
  rw [localEnergy_gutz t U hg, energy_gutz]
  simp only [weight, gutz_normSq, Fin.sum_univ_four]
  constructor
  · simp [gutz]
    field_simp
    ring
  · simp [gutz]
    field_simp
    ring
```

## Derivative of the energy

The quotient rule gives the numerator $(2Ug-4t)(1+g^2)-2g(Ug^2-4tg)$. The terms $2Ug^3$ cancel and $4tg^2+2Ug-4t=2F$ remains:
$$\frac{dE}{dg}=\frac{2F}{(1+g^2)^2}.$$
`HasDerivAt f d g` says that `f` is differentiable at `g` with derivative `d`. Here `h1` and `h2` differentiate numerator and denominator, `fun_div` is the quotient rule, and `ring` does the cancellation.

```lean
/-- The derivative of the variational energy in `g` is `2(2tg² + Ug - 2t) / (1 + g²)²`. -/
theorem hasDerivAt_energy_gutz (t U g : ℝ) :
    HasDerivAt (fun x => energy (hubbard t U) (gutz x))
      (2 * (2 * t * g ^ 2 + U * g - 2 * t) / (1 + g ^ 2) ^ 2) g := by
  simp only [energy_gutz]
  have hne : 1 + g ^ 2 ≠ 0 := by positivity
  have hp : HasDerivAt (fun x : ℝ => x ^ 2) (2 * g) g := by simpa using hasDerivAt_pow 2 g
  have h1 : HasDerivAt (fun x : ℝ => U * x ^ 2 - 4 * t * x) (U * (2 * g) - 4 * t * 1) g :=
    (hp.const_mul U).fun_sub ((hasDerivAt_id' g).const_mul (4 * t))
  have h2 : HasDerivAt (fun x : ℝ => 1 + x ^ 2) (2 * g) g := hp.const_add 1
  refine (h1.fun_div h2 hne).congr_deriv ?_
  ring
```

## The positive root

Let $t>0$. Then $s^2=U^2+16t^2>U^2$. If $s\le U$, both $U-s$ and $U+s$ would be nonnegative, while their product is $-16t^2<0$. So $s>U$ and $g^*>0$ for either sign of $U$.

Suppose $g>0$ and $F=0$. Completing the square,
$$(4tg+U)^2=U^2+8t(2tg^2+Ug)=U^2+16t^2=s^2 .$$
Moreover $g(4tg+U)=2tg^2+(2tg^2+Ug)=2tg^2+2t>0$, so $4tg+U>0$. Two nonnegative numbers with equal squares are equal (`sq_eq_sq₀`), giving $s=4tg+U$, that is $g=g^*$. Conversely, $g=g^*$ means $s=4tg+U$; squaring gives $16t^2g^2+8tUg=16t^2$, and division by $8t$ gives $F=0$.

```lean
/-- For `t > 0` the parameter `gStar` is positive and is the only positive solution of
`2tg² + Ug = 2t`. -/
theorem gStar_unique {t : ℝ} (ht : 0 < t) (U : ℝ) :
    0 < gStar t U ∧ ∀ g, 0 < g → (2 * t * g ^ 2 + U * g = 2 * t ↔ g = gStar t U) := by
  have hs0 : 0 ≤ √(U ^ 2 + 16 * t ^ 2) := Real.sqrt_nonneg _
  have hs : √(U ^ 2 + 16 * t ^ 2) ^ 2 = U ^ 2 + 16 * t ^ 2 := Real.sq_sqrt (by positivity)
  have h4 : 4 * t ≠ 0 := by positivity
  unfold gStar
  generalize √(U ^ 2 + 16 * t ^ 2) = s at hs0 hs ⊢
  constructor
  · refine div_pos ?_ (by positivity)
    by_contra h
    have h1 : 0 ≤ U - s := by linarith [not_lt.1 h]
    have h2 : 0 ≤ U + s := by linarith
    nlinarith [mul_nonneg h1 h2, mul_pos ht ht]
  · intro g hg
    rw [eq_div_iff h4]
    constructor
    · intro c
      -- `g (4tg + U) = 2tg² + 2t > 0` selects the positive square root
      have hp : 0 < g * (4 * t * g + U) := by
        have e : g * (4 * t * g + U) = 2 * t * g ^ 2 + 2 * t := by linear_combination c
        rw [e]
        positivity
      have hp' : 0 < 4 * t * g + U := (pos_iff_pos_of_mul_pos hp).1 hg
      have hsq : s ^ 2 = (4 * t * g + U) ^ 2 := by linear_combination hs - 8 * t * c
      have e := (sq_eq_sq₀ hs0 hp'.le).1 hsq
      linear_combination -e
    · intro h
      have e : s = 4 * t * g + U := by linear_combination -h
      rw [e] at hs
      apply mul_left_cancel₀ h4
      linear_combination hs / 2
```

The handling of the square root is reusable. The proof records the two properties it needs, `hs0` for $s\ge0$ and `hs` for $s^2=U^2+16t^2$, and then `generalize` replaces the root by a plain variable `s`. What is left is polynomial algebra, where `linear_combination` takes the multipliers one would use by hand: `hs - 8 * t * c` is the completed square above, with `c` the condition.

## Main theorem

The hypotheses are $t>0$ and $g>0$, with $U$ any real number, so attractive interaction is included. The conclusion is the formula for $E(g)$ and five equivalences, each with $2tg^2+Ug=2t$, that is $F=0$, on the right:

1. $E_L(i)=E_-$ for all four $i$;
2. $E_L(i)=E$ for all $i$, for some real $E$;
3. $H\psi_g=E_-\psi_g$;
4. $\sigma^2=0$;
5. $dE/dg=0$ at $g$.

By hand, $a=b$ is equivalent to $F=0$ since $a-b=F/g$; this is `key`. A constant local energy takes the same value on configurations $0$ and $2$, so $a=b$ and $F=0$; this is `fwd`. In the other direction, `bwd`, the condition gives $g=g^*$, so $4tg=s-U$ and $b=-2tg=(U-s)/2=E_-$, and $a=b$ extends the value to all four configurations. Items 1 and 2 follow. Item 3 reduces to item 1 through `localEnergy_const_iff`, all amplitudes being nonzero. For items 4 and 5 the denominators are nonzero, so the expressions vanish exactly when $F$ does; item 5 also uses `HasDerivAt.unique` to identify the assumed derivative $0$ with the computed one.

Combined with `gStar_unique`, which says that $g^*$ is positive and satisfies the condition, item 3 shows $E_-$ to be an eigenvalue with eigenvector $\psi_{g^*}$; that it is the lowest eigenvalue, and that the stationary point of $E(g)$ is a minimum, is not proved here. The zero-variance property of variational Monte Carlo appears as items 3 and 4 for the states $\psi_g$, while the general lemma concerns constancy of $E_L$ and does not mention $\sigma^2$. For this two-site, one-parameter model, making the energy stationary and driving the variance to zero select, among positive $g$, the same $g^*$, and the closed forms of $E(g)$ and $\sigma^2$ give exact values against which a sampling code can be compared.

```lean
/-- For `t, g > 0` the Gutzwiller state has energy `(Ug² - 4tg) / (1 + g²)`, and each of these
holds exactly when `2tg² + Ug = 2t`: local energy constant at `eMinus`, constant at any value,
`Hψ = eMinus ψ`, zero variance, zero derivative of the energy in `g`. -/
theorem gutzwiller_dimer {t g : ℝ} (ht : 0 < t) (hg : 0 < g) (U : ℝ) :
    energy (hubbard t U) (gutz g) = (U * g ^ 2 - 4 * t * g) / (1 + g ^ 2) ∧
    ((∀ i, localEnergy (hubbard t U) (gutz g) i = eMinus t U) ↔
      2 * t * g ^ 2 + U * g = 2 * t) ∧
    ((∃ E, ∀ i, localEnergy (hubbard t U) (gutz g) i = E) ↔ 2 * t * g ^ 2 + U * g = 2 * t) ∧
    (hubbard t U *ᵥ gutz g = eMinus t U • gutz g ↔ 2 * t * g ^ 2 + U * g = 2 * t) ∧
    (variance (hubbard t U) (gutz g) = 0 ↔ 2 * t * g ^ 2 + U * g = 2 * t) ∧
    (HasDerivAt (fun x => energy (hubbard t U) (gutz x)) 0 g ↔
      2 * t * g ^ 2 + U * g = 2 * t) := by
  have loc := localEnergy_gutz t U hg.ne'
  have hne : (1 + g ^ 2) ^ 2 ≠ 0 := by positivity
  -- the two values of the local energy agree exactly under the condition
  have key : U - 2 * t / g = -2 * t * g ↔ 2 * t * g ^ 2 + U * g = 2 * t := by
    have e : U - 2 * t / g = (U * g - 2 * t) / g := by field_simp
    rw [e, div_eq_iff hg.ne']
    constructor <;> intro h <;> linear_combination h
  have fwd : ∀ E, (∀ i, localEnergy (hubbard t U) (gutz g) i = E) →
      2 * t * g ^ 2 + U * g = 2 * t := by
    intro E h
    have L0 : localEnergy (hubbard t U) (gutz g) 0 = U - 2 * t / g := by simp [loc]
    have L2 : localEnergy (hubbard t U) (gutz g) 2 = -2 * t * g := by simp [loc]
    exact key.1 (by rw [← L0, ← L2, h 0, h 2])
  have bwd : 2 * t * g ^ 2 + U * g = 2 * t →
      ∀ i, localEnergy (hubbard t U) (gutz g) i = eMinus t U := by
    intro c i
    -- the common value `-2tg` at `g = gStar`
    have h := ((gStar_unique ht U).2 g hg).1 c
    unfold gStar at h
    rw [eq_div_iff (by positivity)] at h
    have e : -2 * t * g = eMinus t U := by
      unfold eMinus
      linear_combination (-1 / 2) * h
    rw [loc, key.2 c, e]
    fin_cases i <;> simp
  have hψ : ∀ i, gutz g i ≠ 0 := by
    intro i
    fin_cases i <;> simp [gutz, hg.ne']
  refine ⟨energy_gutz t U g, ⟨fwd _, bwd⟩, ⟨fun ⟨E, h⟩ => fwd E h, fun c => ⟨_, bwd c⟩⟩,
    ?_, ?_, ?_⟩
  · rw [← localEnergy_const_iff _ _ hψ]
    exact ⟨fwd _, bwd⟩
  · rw [(mean_variance_gutz t U hg.ne').2, div_eq_iff hne, zero_mul,
      pow_eq_zero_iff two_ne_zero, sub_eq_zero]
  · constructor
    · intro h
      have e := (hasDerivAt_energy_gutz t U g).unique h
      rw [div_eq_iff hne] at e
      linear_combination e / 2
    · intro c
      refine (hasDerivAt_energy_gutz t U g).congr_deriv ?_
      rw [c, sub_self, mul_zero, zero_div]

end

end GutzwillerDimer
```

```lean
#print axioms GutzwillerDimer.gutzwiller_dimer
```

```
'GutzwillerDimer.gutzwiller_dimer' depends on axioms: [propext, Classical.choice, Quot.sound]
```
